import Mathlib

/-!
# Ligand count from the mass gains of a deposition cycle with adsorbed HL

An oxide film MO_{n/2} grows in steady cycles of a precursor pulse (ML_n) and a water pulse, each followed by a purge. Every metal atom stays in the film, water is taken up in the water pulse alone, and only HL leaves the surface. The molar masses of M, L, H and O are wM, wL, wH and wO, and n is the number of ligands in the precursor.

Per metal atom deposited in one cycle, x ligands are exchanged in the metal pulse, and a and b intact HL molecules are adsorbed at the mass readings after and just before that pulse. Rsym is the mass gain between these readings divided by the net gain of the full cycle.

During the purge after the metal pulse, HL desorbs in first order with rate constant q, without readsorption. A is the adsorbed HL per metal atom at the start of this purge, and t is the time since then.
-/

open Real

namespace LigandCountFromTheMassGains

/-- The molar mass of ML_n plus that of n/2 water molecules, minus that of n HL molecules, equals the molar mass of MO_{n/2}. -/
theorem full_cycle_mass_gain_eq_oxide_mass (wM wL wH wO n : ℝ) (hwM : 0 < wM) (hwL : 0 < wL) (hwH : 0 < wH) (hwO : 0 < wO)
    (hn : 0 < n) :
    wM + n * wL + n / 2 * (2 * wH + wO) - n * (wL + wH) = wM + n * wO / 2 := by
  ring

/-- If Rsym is the mass ratio for x − a + b HL molecules leaving per metal atom between the two readings, then the ligand count calculated from Rsym without regard to adsorbed HL, plus a − b, equals the number x of exchanged ligands. -/
theorem exchanged_ligands_from_mass_ratio (wM wL wH wO n x a b Rsym : ℝ) (hwM : 0 < wM) (hwL : 0 < wL) (hwH : 0 < wH)
    (hwO : 0 < wO) (hn : 0 < n) (hx : 0 < x) (ha : 0 < a) (hb : 0 < b)
    (eRsym : Rsym = (wM + n * wL - (x - a + b) * (wL + wH)) / (wM + n * wO / 2)) :
    (wM + n * wL - Rsym * (wM + n * wO / 2)) / (wL + wH) + a - b = x := by
  subst eRsym
  field_simp
  ring

/-- The time derivative of the adsorbed inventory A·exp(−q·t) is −q times this inventory. -/
theorem exponential_inventory_satisfies_first_order_desorption (A q t : ℝ) (hA : 0 < A) (hq : 0 < q) (ht : 0 < t) :
    deriv (fun t ↦ A * exp ((-q) * t)) t = (-q) * A * exp ((-q) * t) := by
  have hder : HasDerivAt (fun t ↦ A * exp ((-q) * t)) _ t :=
    ((hasDerivAt_id' _).const_mul (-q)).exp.const_mul A
  rw [hder.deriv]
  ring

/-- The derivative of the HL loss rate q·A·exp(−q·t) with respect to the rate constant q, at fixed time t, is A·(1 − q·t)·exp(−q·t). -/
theorem deriv_desorption_rate_wrt_rate_constant (A q t : ℝ) (hA : 0 < A) (hq : 0 < q) (ht : 0 < t) :
    deriv (fun q ↦ q * A * exp ((-q) * t)) q = A * (1 - q * t) * exp ((-q) * t) := by
  have hder : HasDerivAt (fun q ↦ q * A * exp ((-q) * t)) _ q :=
    ((hasDerivAt_id' _).mul_const A).fun_mul ((hasDerivAt_id' _).fun_neg.mul_const t).exp
  rw [hder.deriv]
  ring

end LigandCountFromTheMassGains
